import Mathlib

/-!
# Irreversible adsorption of O₂ on a row of sites: four sites, the infinite row and mean field

A trough of Cu(110) is modelled as an initially empty row of equivalent sites with open ends. O₂ fills two adjacent empty sites at constant rate k per empty pair; atoms neither hop nor desorb. Derivatives are taken with respect to tau = kt > 0, where t is time, and x = exp(−tau).

For four sites, p0, pM, pE and pF are the probabilities that the row is empty, occupied only on the middle pair, occupied only on one end pair (either one), or full. Coverage is the mean number of atoms per site: th4 for four sites, thInf for the infinite row, and thMF in the mean-field approximation of independent sites. P2 is the probability that an adjacent pair in the infinite row is empty. The closed forms of these quantities are taken as premises; the theorems verify rate equations and identities between them.
-/

open Real

namespace IrreversibleAdsorptionOfOOnA

/-- The probability p0 = x³ that the four-site row is empty satisfies dp0/dtau = −3·p0. -/
theorem empty_row_rate_equation (tau x p0 : ℝ) (htau : 0 < tau) (ex : x = exp (-tau)) (ep0 : p0 = x ^ 3) :
    deriv (fun tau ↦ (exp (-tau)) ^ 3) tau = (-3) * p0 := by
  subst ep0 ex
  have hder : HasDerivAt (fun tau ↦ (exp (-tau)) ^ 3) _ tau :=
    (hasDerivAt_id' _).fun_neg.exp.fun_pow 3
  rw [hder.deriv]
  ring

/-- The probability (1 − x³)/3 that only the middle pair is occupied has derivative p0 with respect to tau. -/
theorem middle_pair_rate_equation (tau x p0 : ℝ) (htau : 0 < tau) (ex : x = exp (-tau)) (ep0 : p0 = x ^ 3) :
    deriv (fun tau ↦ (1 - (exp (-tau)) ^ 3) / 3) tau = p0 := by
  subst ep0 ex
  have hder : HasDerivAt (fun tau ↦ (1 - (exp (-tau)) ^ 3) / 3) _ tau :=
    (((hasDerivAt_id' _).fun_neg.exp.fun_pow 3).const_sub 1).div_const 3
  rw [hder.deriv]
  ring

/-- The probability pE = x − x³ that only one end pair is occupied satisfies dpE/dtau = 2·p0 − pE. -/
theorem end_pair_rate_equation (tau x p0 pE : ℝ) (htau : 0 < tau) (ex : x = exp (-tau)) (ep0 : p0 = x ^ 3)
    (epE : pE = x - x ^ 3) :
    deriv (fun tau ↦ exp (-tau) - (exp (-tau)) ^ 3) tau = 2 * p0 - pE := by
  subst epE ep0 ex
  have hder : HasDerivAt (fun tau ↦ exp (-tau) - (exp (-tau)) ^ 3) _ tau :=
    (hasDerivAt_id' _).fun_neg.exp.fun_sub ((hasDerivAt_id' _).fun_neg.exp.fun_pow 3)
  rw [hder.deriv]
  ring

/-- The probability 2/3 − x + x³/3 that the four-site row is full has derivative pE with respect to tau. -/
theorem full_row_rate_equation (tau x pE : ℝ) (htau : 0 < tau) (ex : x = exp (-tau)) (epE : pE = x - x ^ 3) :
    deriv (fun tau ↦ 2 / 3 - exp (-tau) + (exp (-tau)) ^ 3 / 3) tau = pE := by
  subst epE ex
  have hder : HasDerivAt (fun tau ↦ 2 / 3 - exp (-tau) + (exp (-tau)) ^ 3 / 3) _ tau :=
    ((hasDerivAt_id' _).fun_neg.exp.const_sub (2 / 3)).fun_add (((hasDerivAt_id' _).fun_neg.exp.fun_pow 3).div_const 3)
  rw [hder.deriv]
  ring

/-- The probabilities of the empty, middle-occupied, end-occupied and full four-site row add up to 1. -/
theorem four_site_probabilities_sum_to_one (tau x p0 pE pF pM : ℝ) (htau : 0 < tau) (ex : x = exp (-tau)) (ep0 : p0 = x ^ 3)
    (epE : pE = x - x ^ 3) (epF : pF = 2 / 3 - x + x ^ 3 / 3) (epM : pM = (1 - x ^ 3) / 3) :
    p0 + pM + pE + pF = 1 := by
  subst epM epF epE ep0 ex
  ring

/-- Weighting the half-filled rows by 1/2 and the full row by 1 gives the four-site coverage th4 = 5/6 − x/2 − x³/3. -/
theorem four_site_coverage_from_probabilities (tau x pE pF pM th4 : ℝ) (htau : 0 < tau) (ex : x = exp (-tau)) (epE : pE = x - x ^ 3)
    (epF : pF = 2 / 3 - x + x ^ 3 / 3) (epM : pM = (1 - x ^ 3) / 3)
    (eth4 : th4 = 5 / 6 - x / 2 - x ^ 3 / 3) :
    (pM + pE) / 2 + pF = th4 := by
  subst eth4 epM epF epE ex
  ring

/-- With u = 1 − x, the four-site coverage th4 equals 3u/2 − u² + u³/3. -/
theorem four_site_coverage_as_cubic_in_one_sub_x (tau x th4 : ℝ) (htau : 0 < tau) (ex : x = exp (-tau))
    (eth4 : th4 = 5 / 6 - x / 2 - x ^ 3 / 3) :
    3 * (1 - x) / 2 - (1 - x) ^ 2 + (1 - x) ^ 3 / 3 = th4 := by
  subst eth4 ex
  ring

/-- The coverage 1 − exp(−2(1 − x)) of the infinite row has derivative 2·P2 with respect to tau, where P2 = x·exp(−2(1 − x)) is the empty-pair probability. -/
theorem infinite_row_coverage_rate_equation (tau x P2 : ℝ) (htau : 0 < tau) (ex : x = exp (-tau))
    (eP2 : P2 = x * exp ((-2) * (1 - x))) :
    deriv (fun tau ↦ 1 - exp ((-2) * (1 - exp (-tau)))) tau = 2 * P2 := by
  subst eP2 ex
  have hder : HasDerivAt (fun tau ↦ 1 - exp ((-2) * (1 - exp (-tau)))) _ tau :=
    (((hasDerivAt_id' _).fun_neg.exp.const_sub 1).const_mul (-2)).exp.const_sub 1
  rw [hder.deriv]
  ring

/-- The mean-field coverage thMF = 2·tau/(1 + 2·tau) satisfies dthMF/dtau = 2(1 − thMF)². -/
theorem mean_field_coverage_rate_equation (tau thMF : ℝ) (htau : 0 < tau) (ethMF : thMF = 2 * tau / (1 + 2 * tau)) :
    deriv (fun tau ↦ 2 * tau / (1 + 2 * tau)) tau = 2 * (1 - thMF) ^ 2 := by
  subst ethMF
  have hder : HasDerivAt (fun tau ↦ 2 * tau / (1 + 2 * tau)) _ tau :=
    ((hasDerivAt_id' _).const_mul 2).fun_div (((hasDerivAt_id' _).const_mul 2).const_add 1) (by positivity)
  rw [hder.deriv]
  field_simp
  ring

/-- In the infinite row, the empty-pair probability is given in terms of the coverage alone by P2 = (1 − thInf)·(1 + ½·ln(1 − thInf)). -/
theorem empty_pair_probability_in_terms_of_coverage (tau x P2 thInf : ℝ) (htau : 0 < tau) (ex : x = exp (-tau))
    (eP2 : P2 = x * exp ((-2) * (1 - x))) (ethInf : thInf = 1 - exp ((-2) * (1 - x))) :
    (1 - thInf) * (1 + log (1 - thInf) / 2) = P2 := by
  subst ethInf eP2 ex
  simp
  ring

end IrreversibleAdsorptionOfOOnA
